import Mathlib

/-!
# Electron in a parabolic quantum wire in a perpendicular magnetic field

An electron of charge −e and effective mass ms moves in the xy plane, in a wire along x. It is confined by the parabolic potential ms·w0s²·y²/2, in a magnetic field B > 0 along +z. In the Landau gauge A = (−By, 0, 0) the state is a plane wave along x with wave number k, which leaves a one-dimensional problem in the lateral coordinate y. Here hb is the reduced Planck constant, w0s the angular frequency of the confinement, wcs = eB/ms the cyclotron frequency and Os = √(w0s² + wcs²) the hybrid frequency. Us is the effective potential at y, yks the y coordinate of its minimum, and Ks = hb²k²w0s²/(2·ms·Os²) the part of the subband energy that depends on k.
-/

open Real

namespace ElectronInAParabolicQuantumWire

/-- The effective potential Us is a parabola in y with the hybrid frequency Os, centred at yks, plus the k-dependent energy Ks. -/
theorem effective_potential_eq_shifted_parabola (y k ms w0s wcs hb Os Ks Us yks : ℝ) (hms : 0 < ms) (hw0s : 0 < w0s) (hwcs : 0 < wcs)
    (hhb : 0 < hb) (eOs : Os = √(w0s ^ 2 + wcs ^ 2))
    (eKs : Ks = hb ^ 2 * k ^ 2 * w0s ^ 2 / (2 * ms * Os ^ 2))
    (eUs : Us = (hb * k - ms * wcs * y) ^ 2 / (2 * ms) + ms * w0s ^ 2 * y ^ 2 / 2)
    (eyks : yks = hb * k * wcs / (ms * Os ^ 2)) :
    Us = ms * Os ^ 2 * (y - yks) ^ 2 / 2 + Ks := by
  subst eyks eUs eKs eOs
  field_simp
  rw [Real.sq_sqrt (by positivity)]
  ring

/-- The centre yks equals the group velocity along the wire times wcs/w0s². The group velocity is the derivative of the k-dependent energy with respect to k, divided by hb. -/
theorem center_eq_group_velocity_mul_wcs_div_w0s_sq (k ms w0s wcs hb Os yks : ℝ) (hms : 0 < ms) (hw0s : 0 < w0s) (hwcs : 0 < wcs)
    (hhb : 0 < hb) (eOs : Os = √(w0s ^ 2 + wcs ^ 2))
    (eyks : yks = hb * k * wcs / (ms * Os ^ 2)) :
    deriv (fun k ↦ hb ^ 2 * k ^ 2 * w0s ^ 2 / (2 * ms * (√(w0s ^ 2 + wcs ^ 2)) ^ 2)) k / hb * wcs / w0s ^ 2 = yks := by
  subst eyks eOs
  have hder : HasDerivAt (fun k ↦ hb ^ 2 * k ^ 2 * w0s ^ 2 / (2 * ms * (√(w0s ^ 2 + wcs ^ 2)) ^ 2)) _ k :=
    ((((hasDerivAt_id' _).fun_pow 2).const_mul (hb ^ 2)).mul_const (w0s ^ 2)).div_const (2 * ms * (√(w0s ^ 2 + wcs ^ 2)) ^ 2)
  rw [hder.deriv]
  field_simp
  ring

end ElectronInAParabolicQuantumWire
